import Mathlib

/-!
# Resistivity and its temperature coefficient in a thick metal film

A metal film of thickness D carries a current along its plane in a weak uniform field. Its electrons are degenerate, with a spherical Fermi surface and a single bulk relaxation time. Each surface reflects a fraction P of them specularly and the rest diffusely.

z is the distance from the lower surface, and L is the bulk mean free path times |v_z|/v_F, where v_z is the velocity component across the film and v_F the Fermi speed. The deviation of the electron distribution from equilibrium is divided by its bulk value; C0 is the amplitude of the surface term in this ratio, and Cs the amplitude set by reflection.

r0 is the bulk resistivity, and b = 3A(1 − P)/(8D), where A is the product of r0 and the bulk mean free path. A and b do not depend on temperature.
-/

open Real

namespace ResistivityAndItsTemperatureCoefficientIn

/-- For electrons moving up, the relative deviation 1 − C0·exp(−z/L) satisfies the steady Boltzmann equation, linear in the field. -/
theorem upward_distribution_solves_boltzmann_equation (z L C0 : ℝ) (hz : 0 < z) (hL : 0 < L) (hC0 : 0 < C0) :
    L * deriv (fun z ↦ 1 - C0 * exp ((-z) / L)) z + 1 - C0 * exp ((-z) / L) = 1 := by
  have hder : HasDerivAt (fun z ↦ 1 - C0 * exp ((-z) / L)) _ z :=
    (((hasDerivAt_id' _).fun_neg.div_const L).exp.const_mul C0).const_sub 1
  rw [hder.deriv]
  field_simp
  ring

/-- For electrons moving down, the relative deviation 1 − C0·exp(−(D − z)/L) satisfies the steady Boltzmann equation, linear in the field. -/
theorem downward_distribution_solves_boltzmann_equation (z D L C0 : ℝ) (hz : 0 < z) (hD : 0 < D) (hL : 0 < L) (hC0 : 0 < C0) :
    (-L) * deriv (fun z ↦ 1 - C0 * exp ((-(D - z)) / L)) z + 1 - C0 * exp ((-(D - z)) / L) = 1 := by
  have hder : HasDerivAt (fun z ↦ 1 - C0 * exp ((-(D - z)) / L)) _ z :=
    ((((hasDerivAt_id' _).const_sub D).fun_neg.div_const L).exp.const_mul C0).const_sub 1
  rw [hder.deriv]
  field_simp
  ring

/-- With the amplitude Cs = (1 − P)/(1 − P·exp(−D/L)), the deviation of the electrons leaving a surface is P times that of the electrons arriving there. -/
theorem surface_amplitude_satisfies_reflection_condition (D L P Cs : ℝ) (hD : 0 < D) (hL : 0 < L) (hP : 0 < P) (hne : 1 - P * exp ((-D) / L) ≠ 0)
    (eCs : Cs = (1 - P) / (1 - P * exp ((-D) / L))) :
    1 - Cs = P * (1 - Cs * exp ((-D) / L)) := by
  subst eCs
  grind

/-- If the film resistivity is r0²/(r0 − b), which leaves out the terms exponentially small in thickness over mean free path, its derivative with respect to the bulk resistivity r0 at fixed b is 1 − (b/(r0 − b))². -/
theorem film_resistivity_slope_differs_from_one_at_second_order (r0 b : ℝ) (hr0 : 0 < r0) (hb : 0 < b) (hne : r0 - b ≠ 0) :
    deriv (fun r0 ↦ r0 ^ 2 / (r0 - b)) r0 = 1 - (b / (r0 - b)) ^ 2 := by
  have hder : HasDerivAt (fun r0 ↦ r0 ^ 2 / (r0 - b)) _ r0 :=
    ((hasDerivAt_id' _).fun_pow 2).fun_div ((hasDerivAt_id' _).sub_const b) hne
  rw [hder.deriv]
  field_simp
  ring

/-- If the film resistivity is r0 + b with b fixed, its relative change per relative change of the bulk resistivity r0 is 1/(1 + b/r0). This is the ratio of the film's temperature coefficient to that of the bulk. -/
theorem film_to_bulk_temperature_coefficient_ratio (r0 b : ℝ) (hr0 : 0 < r0) (hb : 0 < b) :
    r0 * deriv (fun r0 ↦ log (r0 + b)) r0 = 1 / (1 + b / r0) := by
  have hder : HasDerivAt (fun r0 ↦ log (r0 + b)) _ r0 :=
    ((hasDerivAt_id' _).add_const b).log (by positivity)
  rw [hder.deriv]
  field_simp

end ResistivityAndItsTemperatureCoefficientIn
